import Mathlib

/-!
# Activation barrier for concerted electron transfer and C–Cl bond cleavage

An excited dye gives an electron to a trichloromethyl triazine while a C–Cl bond breaks in the same step. The bond has a Morse curve of depth D and range parameter β before, its repulsive part alone after; the medium responds linearly with reorganisation energy lam. With bond stretch y, s = exp(−βy) and medium polarisation X (0 relaxed to reactants, 1 to products), the free energies are R = lam·X² + D·(1−s)² and P = dG + lam·(1−X)² + D·s², dG being the reaction free energy, between −(lam+D) and lam+D. Xc is X at the crossing R = P for given s. B is the barrier, the lowest crossing energy, with X = 1−s = Yt there. A is the minimum of the mean (1−th)·R + th·P, with weight th. C0 is dG−D, and r is dG/(lam+D).
-/

open Real

namespace ActivationBarrierForConcertedElectronTransfer

/-- At a given bond stretch, the reactant and product surfaces have equal free energy when the medium polarisation is Xc. -/
theorem surfaces_equal_at_crossing_polarisation (lam D s dG Xc : ℝ) (hlam : 0 < lam) (hD : 0 < D) (hs : 0 < s)
    (eXc : Xc = (lam + dG + D * (2 * s - 1)) / (2 * lam)) :
    lam * Xc ^ 2 + D * (1 - s) ^ 2 = dG + lam * (1 - Xc) ^ 2 + D * s ^ 2 := by
  subst eXc
  field_simp
  ring

/-- At the bond stretch where s = 1 − Yt, the reactant surface has the energy B at its crossing with the product surface. -/
theorem crossing_energy_at_yt_eq_barrier (lam D dG B Yt : ℝ) (hlam : 0 < lam) (hD : 0 < D)
    (eB : B = (lam + D) / 4 * (1 + dG / (lam + D)) ^ 2) (eYt : Yt = (1 + dG / (lam + D)) / 2) :
    D * (1 - (1 - Yt)) ^ 2 + lam * ((lam + dG + D * (2 * (1 - Yt) - 1)) / (2 * lam)) ^ 2 = B := by
  subst eYt eB
  field_simp
  ring

/-- The weighted mean of the reactant and product surfaces equals A plus one square term in the medium polarisation X and one in the bond variable s. -/
theorem mixed_surface_eq_minimum_plus_squares (lam D s X th dG A : ℝ) (hlam : 0 < lam) (hD : 0 < D) (hs : 0 < s) (hX : 0 < X)
    (hth : 0 < th) (eA : A = th * dG + (lam + D) * th * (1 - th)) :
    (1 - th) * (lam * X ^ 2 + D * (1 - s) ^ 2) + th * (dG + lam * (1 - X) ^ 2 + D * s ^ 2) = A + lam * (X - th) ^ 2 + D * (s - (1 - th)) ^ 2 := by
  subst eA
  ring

/-- The derivative of the mixed surface's minimum energy with respect to the weight th is dG + (lam + D)(1 − 2·th). -/
theorem deriv_mixed_surface_minimum_wrt_weight (lam D th dG : ℝ) (hlam : 0 < lam) (hD : 0 < D) (hth : 0 < th) :
    deriv (fun th ↦ th * dG + (lam + D) * th * (1 - th)) th = dG + (lam + D) * (1 - 2 * th) := by
  have hder : HasDerivAt (fun th ↦ th * dG + (lam + D) * th * (1 - th)) _ th :=
    ((hasDerivAt_id' _).mul_const dG).fun_add (((hasDerivAt_id' _).const_mul (lam + D)).fun_mul ((hasDerivAt_id' _).const_sub 1))
  rw [hder.deriv]
  ring

/-- For the weight th = Yt, the minimum energy of the mixed surface equals the barrier B. -/
theorem mixed_surface_minimum_at_yt_eq_barrier (lam D dG B Yt : ℝ) (hlam : 0 < lam) (hD : 0 < D)
    (eB : B = (lam + D) / 4 * (1 + dG / (lam + D)) ^ 2) (eYt : Yt = (1 + dG / (lam + D)) / 2) :
    Yt * dG + (lam + D) * Yt * (1 - Yt) = B := by
  subst eYt eB
  field_simp
  ring

/-- The transfer coefficient, which is the derivative of the barrier with respect to the reaction free energy at fixed lam and D, equals Yt. -/
theorem deriv_barrier_wrt_reaction_free_energy (lam D dG Yt : ℝ) (hlam : 0 < lam) (hD : 0 < D) (eYt : Yt = (1 + dG / (lam + D)) / 2) :
    deriv (fun dG ↦ (lam + D) / 4 * (1 + dG / (lam + D)) ^ 2) dG = Yt := by
  subst eYt
  have hder : HasDerivAt (fun dG ↦ (lam + D) / 4 * (1 + dG / (lam + D)) ^ 2) _ dG :=
    ((((hasDerivAt_id' _).div_const (lam + D)).const_add 1).fun_pow 2).const_mul ((lam + D) / 4)
  rw [hder.deriv]
  grind

/-- When the reaction free energy is D + C0, the derivative of the barrier with respect to the bond energy D, at fixed lam and C0, is (1 + r)(3 − r)/4. -/
theorem deriv_barrier_wrt_bond_energy (lam D C0 r : ℝ) (hlam : 0 < lam) (hD : 0 < D) (er : r = (D + C0) / (lam + D)) :
    deriv (fun D ↦ (lam + D) / 4 * (1 + (D + C0) / (lam + D)) ^ 2) D = (1 + r) * (3 - r) / 4 := by
  subst er
  have hder : HasDerivAt (fun D ↦ (lam + D) / 4 * (1 + (D + C0) / (lam + D)) ^ 2) _ D :=
    (((hasDerivAt_id' _).const_add lam).div_const 4).fun_mul (((((hasDerivAt_id' _).add_const C0).fun_div ((hasDerivAt_id' _).const_add lam) (by positivity)).const_add 1).fun_pow 2)
  rw [hder.deriv]
  grind

end ActivationBarrierForConcertedElectronTransfer
